import Mathlib

/-!
# Ovchinnikov's spin rule: energy identities for the reference network

In the Heisenberg model of an alternant π network, each carbon carries a spin ½, and bonds join the starred set A to the unstarred set B. The derivation of Ovchinnikov's rule uses a reference network in which every A site is bonded to every B site, each bond contributing K(ŝᵢ·ŝⱼ−¼) with K>0. Its energies, taken as given, are K(g/2−aa·bb), with g = S(S+1)−S_A(S_A+1)−S_B(S_B+1). Here S is the total spin, and S_A and S_B are the spins of the two sets.

The symbols aa and bb are half the numbers of starred and unstarred sites (aa≥bb), so aa+bb is half the site count N. Mz is |M|, the absolute value of the total spin projection. pp is the larger and qq the smaller of S_A and S_B. The theorems are algebraic identities, stated for positive real values.
-/

open Real

namespace OvchinnikovSSpinRuleEnergyIdentities

/-- For S_A = aa, S_B = bb and S = Mz, the reference energy in units of K, g/2 − aa·bb, equals ½[Mz(Mz + 1) − (N/2)(N/2 + 1)], where N/2 = aa + bb. -/
theorem reference_energy_at_total_spin_abs_m (aa bb Mz : ℝ) (haa : 0 < aa) (hbb : 0 < bb) (hMz : 0 < Mz) :
    (Mz * (Mz + 1) - aa * (aa + 1) - bb * (bb + 1)) / 2 - aa * bb = (Mz * (Mz + 1) - (aa + bb) * (aa + bb + 1)) / 2 := by
  ring

/-- When the two sets have spins pp and qq and the total spin is S = pp − qq, the quantity g equals −2·qq·(pp + 1). -/
theorem g_at_total_spin_difference_of_set_spins (pp qq : ℝ) (hpp : 0 < pp) (hqq : 0 < qq) :
    (pp - qq) * (pp - qq + 1) - pp * (pp + 1) - qq * (qq + 1) = (-2) * qq * (pp + 1) := by
  ring

/-- For S_A = aa, S_B = bb and S = aa − bb, the reference energy in units of K, g/2 − aa·bb, equals −bb·(2·aa + 1). -/
theorem reference_energy_at_total_spin_half_site_difference (aa bb : ℝ) (haa : 0 < aa) (hbb : 0 < bb) :
    ((aa - bb) * (aa - bb + 1) - aa * (aa + 1) - bb * (bb + 1)) / 2 - aa * bb = (-bb) * (2 * aa + 1) := by
  ring

end OvchinnikovSSpinRuleEnergyIdentities
